import Mathlib

/-!
# Wafer bow with a support ring: corrections for the width of the rim

A disc (radius a, thickness h) with a uniform residual moment is joined to an unloaded rim (width b, height H) of the same isotropic elastic material. Their midplanes coincide, and deflections are small. In the theorems, x = b/a and nu is the Poisson ratio.

Treated as a slender ring, the rim reduces the bow over the disc from δ₀ to δ, by the factor S = δ₀/δ = 1 + (1 − nu)·x·(H/h)³. Measured out to radius a + b, the bow is δ(1 + 2x), while a wafer with thickness h and the same moment throughout has the bow δ₀(1 + x)².

If the rim is treated as an annular Kirchhoff plate instead, the reduction factor is S_A = 1 + (1 − nu)·gx·(H/h)³, where gx = x(2 + x)/(2 + (1 + nu)·x·(2 + x)).
-/

open Real

namespace WaferBowWithASupportRing

/-- For x > 0, the factor (1 + x)²/(1 + 2x), which multiplies S when the bow is measured out to the outer radius of the rim, equals 1 + x²/(1 + 2x). -/
theorem outer_radius_bow_correction_eq (x : ℝ) (hx : 0 < x) :
    (1 + x) ^ 2 / (1 + 2 * x) = 1 + x ^ 2 / (1 + 2 * x) := by
  field_simp
  ring

/-- For x > 0 and nu > 0, the ratio x/gx of the rim term S − 1 of the slender ring to the rim term S_A − 1 of the annular plate equals 1 + x(1 + nu − 1/(2 + x)). -/
theorem ring_to_annular_plate_rim_term_ratio (x nu gx : ℝ) (hx : 0 < x) (hnu : 0 < nu)
    (egx : gx = x * (2 + x) / (2 + (1 + nu) * x * (2 + x))) :
    x / gx = 1 + x * (1 + nu - 1 / (2 + x)) := by
  subst egx
  field_simp
  ring

end WaferBowWithASupportRing
